import Mathlib

/-!
# A conformally squeezed state of the asymmetric rotor: two identities

States of a rigid asymmetric rotor with rotational constants A > B > C are taken as functions of a unit vector n in the body frame. A conformal map of the sphere with squeeze parameter s sends t = n_z to psi = (t − s)/(1 − s·t), which serves as a trial state. Physically 0 < s < 1; the theorems assume s > 0 and nonzero denominators.

With p = (A − B)/(A − C), the spheroconal angles α′, β′ of the squeezed point satisfy psi = cos β′·√(1 − p·cos²α′). In these coordinates the Helmholtz equation L²ψ = J(J+1)ψ becomes (∂²/∂u′² + ∂²/∂v′²)ψ + J(J+1)·G·ψ = 0, where du′ = dα′/√(1 − p·cos²α′), dv′ = dβ′/√(1 − (1−p)·cos²β′) and

G(α′, β′) = (p·sin²α′ + (1−p)·sin²β′)(1 − s²)/(1 + s·cos β′·√(1 − p·cos²α′))².
-/

open Real

namespace AConformallySqueezedStateOfThe

/-- The values of the squeezed state at n_z = t and n_z = −t add up to −2s(1 − t²)/(1 − s²t²). -/
theorem squeezed_state_sum_at_opposite_heights (s t psi : ℝ) (hs : 0 < s) (hne : 1 - s * t ≠ 0) (hne1 : 1 - s * (-t) ≠ 0)
    (hne2 : 1 - s ^ 2 * t ^ 2 ≠ 0) (epsi : psi = (t - s) / (1 - s * t)) :
    psi + ((-t) - s) / (1 - s * (-t)) = (-2) * s * (1 - t ^ 2) / (1 - s ^ 2 * t ^ 2) := by
  subst epsi
  grind

/-- At α′ = 0, the factor G of the Helmholtz equation in squeezed coordinates has the same value at β′ = 0 and β′ = π: G(0, 0) − G(0, π) = 0. -/
theorem helmholtz_factor_difference_vanishes_at_alpha_zero (p s : ℝ) (hp : 0 < p) (hs : 0 < s)
    (hne : (1 + s * (cos 0 * √(1 - p * (cos 0) ^ 2))) ^ 2 ≠ 0)
    (hne1 : (1 + s * (cos π * √(1 - p * (cos 0) ^ 2))) ^ 2 ≠ 0) :
    (p * (sin 0) ^ 2 + (1 - p) * (sin 0) ^ 2) * (1 - s ^ 2) / (1 + s * (cos 0 * √(1 - p * (cos 0) ^ 2))) ^ 2 - (p * (sin 0) ^ 2 + (1 - p) * (sin π) ^ 2) * (1 - s ^ 2) / (1 + s * (cos π * √(1 - p * (cos 0) ^ 2))) ^ 2 = 0 := by
  norm_num

end AConformallySqueezedStateOfThe
